import Mathlib

/-!
# Charging a capacitor through an NMOS pass transistor

An NMOS pass transistor with gate and input held at V_DD charges a capacitance CC from 0 V, starting at time t = 0. The threshold V_T is constant, and only the saturated square-law current kk·u²/2 reaches the output. Here kk is the transconductance parameter, and u = V_DD − V_T − V is the deficit of the output voltage V. Thus CC·du/dt = −kk·u²/2. The initial deficit is w = V_DD − V_T, and usol denotes w/(1 + kk·w·t/(2·CC)).

The factors r and z multiply the deficit in successive charging stages. Reaching r·w, with 0 < r < 1, takes the time g(r) = 1/r − 1 in units of 2·CC/(kk·w).

In an extended model, the subthreshold current for u ≤ 2b is taken as 2·kk·b²·exp((u − 2b)/b), where b is the slope factor times the thermal voltage.
-/

open Real

namespace ChargingACapacitorThroughAnNmos

/-- For t > 0, the deficit u(t) = w/(1 + kk·w·t/(2·CC)) satisfies the square-law charging equation CC·du/dt = −kk·u²/2. -/
theorem algebraic_deficit_satisfies_charging_equation (t w kk CC usol : ℝ) (ht : 0 < t) (hw : 0 < w) (hkk : 0 < kk) (hCC : 0 < CC)
    (eusol : usol = w / (1 + kk * w * t / (2 * CC))) :
    CC * deriv (fun t ↦ w / (1 + kk * w * t / (2 * CC))) t = (-kk) * usol ^ 2 / 2 := by
  subst eusol
  have hder : HasDerivAt (fun t ↦ w / (1 + kk * w * t / (2 * CC))) _ t :=
    (hasDerivAt_const _ w).fun_div ((((hasDerivAt_id' _).const_mul (kk * w)).div_const (2 * CC)).const_add 1) (by positivity)
  rw [hder.deriv]
  field_simp
  ring

/-- At t = 0, the expression w/(1 + kk·w·t/(2·CC)) equals the initial deficit w. -/
theorem algebraic_deficit_has_initial_value (w kk CC : ℝ) (hw : 0 < w) (hkk : 0 < kk) (hCC : 0 < CC)
    (hne : 1 + kk * w * 0 / (2 * CC) ≠ 0) :
    w / (1 + kk * w * 0 / (2 * CC)) = w := by
  ring

/-- For positive factors r and z, the scaled charging time g(r) = 1/r − 1 satisfies the two-stage composition law g(r·z) = g(r) + g(z)/r. -/
theorem scaled_charging_time_satisfies_composition_law (r z : ℝ) (hr : 0 < r) (hz : 0 < z) :
    1 / (r * z) - 1 = 1 / r - 1 + (1 / z - 1) / r := by
  ring

/-- At the handover deficit u = 2b, the exponential current 2·kk·b²·exp((u − 2b)/b) equals the square-law current kk·u²/2. -/
theorem subthreshold_current_equals_square_law_at_handover (kk b : ℝ) (hkk : 0 < kk) (hb : 0 < b) :
    2 * kk * b ^ 2 * exp ((2 * b - 2 * b) / b) = kk * (2 * b) ^ 2 / 2 := by
  simp
  ring

end ChargingACapacitorThroughAnNmos
